import Mathlib

/-!
# Contact resistances and power of a thermoelectric leg

A thermoelectric leg of length L and cross section A stands between two plates at fixed temperatures, in steady state. Its material has a constant Seebeck coefficient of magnitude a, resistivity rho and thermal conductivity kap. Heat flows only along the leg, and the heat balance counts conduction alone. Each end has the electrical contact resistance rc/A; the interconnects have no resistance. Ri is the resistance of the leg with both contacts, V the magnitude of the open-circuit voltage and x the load resistance. A piece of leg material of length n has the same electrical resistance as the two contacts together. A piece of length s has the same thermal resistance as everything between the plates and the leg ends. T1 is the absolute temperature of the hot end of the leg, and th is the temperature difference between the leg ends.
-/

open Real

namespace ContactResistancesAndPowerOfA

/-- The figure of merit of the leg with its electrical contacts equals that of the material, a²/(rho·kap), divided by 1 + 2·rc/(rho·L). -/
theorem effective_figure_of_merit_with_contacts (L A a rho kap rc : ℝ) (hL : 0 < L) (hA : 0 < A) (ha : 0 < a) (hrho : 0 < rho)
    (hkap : 0 < kap) (hrc : 0 < rc) :
    a ^ 2 / ((rho * L + 2 * rc) / A * (kap * A / L)) = a ^ 2 / (rho * kap) / (1 + 2 * rc / rho / L) := by
  field_simp

/-- The derivative of the power delivered to the load with respect to the load resistance x is V²(Ri − x)/(Ri + x)³. -/
theorem deriv_load_power_wrt_load_resistance (x V Ri : ℝ) (hx : 0 < x) (hV : 0 < V) (hRi : 0 < Ri) :
    deriv (fun x ↦ V ^ 2 * x / (Ri + x) ^ 2) x = V ^ 2 * (Ri - x) / (Ri + x) ^ 3 := by
  have hder : HasDerivAt (fun x ↦ V ^ 2 * x / (Ri + x) ^ 2) _ x :=
    ((hasDerivAt_id' _).const_mul (V ^ 2)).fun_div (((hasDerivAt_id' _).const_add Ri).fun_pow 2) (by positivity)
  rw [hder.deriv]
  field_simp
  ring

/-- The power delivered to a load x falls short of V²/(4·Ri) by V²(Ri − x)²/(4·Ri·(Ri + x)²). -/
theorem load_power_shortfall_from_matched_value (x V Ri : ℝ) (hx : 0 < x) (hV : 0 < V) (hRi : 0 < Ri) :
    V ^ 2 / (4 * Ri) - V ^ 2 * x / (Ri + x) ^ 2 = V ^ 2 * (Ri - x) ^ 2 / (4 * Ri * (Ri + x) ^ 2) := by
  field_simp
  ring

/-- At matched load, the power per area depends on the leg length through the factor L²/((L + n)(L + s)²). The derivative of this factor's logarithm with respect to L is −(L² − s·L − 2·n·s)/(L(L + n)(L + s)). -/
theorem log_deriv_power_per_area_length_factor (L n s : ℝ) (hL : 0 < L) (hn : 0 < n) (hs : 0 < s) :
    deriv (fun L ↦ log (L ^ 2 / ((L + n) * (L + s) ^ 2))) L = (-(L ^ 2 - s * L - 2 * n * s)) / (L * (L + n) * (L + s)) := by
  have hder : HasDerivAt (fun L ↦ log (L ^ 2 / ((L + n) * (L + s) ^ 2))) _ L :=
    (((hasDerivAt_id' _).fun_pow 2).fun_div (((hasDerivAt_id' _).add_const n).fun_mul (((hasDerivAt_id' _).add_const s).fun_pow 2)) (by positivity)).log (by positivity)
  rw [hder.deriv]
  field_simp
  ring

/-- At matched load, the ratio of the Peltier heat absorbed at the hot end to the heat conducted through the leg is half the product of T1 and the figure of merit of the leg with its contacts. -/
theorem peltier_to_conducted_heat_ratio_at_matched_load (L Ri A a kap T1 th : ℝ) (hL : 0 < L) (hRi : 0 < Ri) (hA : 0 < A) (ha : 0 < a)
    (hkap : 0 < kap) (hT1 : 0 < T1) (hth : 0 < th) :
    a * T1 * (a * th / (2 * Ri)) / (kap * A / L * th) = a ^ 2 / (Ri * kap * A / L) * T1 / 2 := by
  field_simp

/-- At matched load, the ratio of the Joule heat in the leg and its electrical contacts to the heat conducted through the leg is one quarter of the product of th and the figure of merit of the leg with its contacts. -/
theorem joule_to_conducted_heat_ratio_at_matched_load (L Ri A a kap th : ℝ) (hL : 0 < L) (hRi : 0 < Ri) (hA : 0 < A) (ha : 0 < a)
    (hkap : 0 < kap) (hth : 0 < th) :
    (a * th / (2 * Ri)) ^ 2 * Ri / (kap * A / L * th) = a ^ 2 / (Ri * kap * A / L) * th / 4 := by
  field_simp
  ring

end ContactResistancesAndPowerOfA
